import Mathlib

/-!
# Static correlation in a twisted double bond: RPA versus full configuration interaction

Two electrons occupy two symmetry-equivalent orbitals, as in a twisted double bond, with zero differential overlap. The direct random-phase approximation (RPA) is compared with full configuration interaction (FCI), taking these formulas as given. Energies are in units of K = (U−V)/2, with U and V the on-site and intersite repulsions; x = Δ/K, with Δ the orbital gap. The RPA correlation energy is f(x) = (√(x(x+4))−x−2)/2, and the total energy is 1−x+f(x). With y = −(correlation energy)/K, x = (1−y)²/y in RPA and x = (1−y²)/(2y) in FCI. At coupling strength λ, the adiabatic-connection integrand is 1/√(1+4λ/x)−1 in RPA and −λ/√(x²+λ²) in FCI. PF is the FCI ionic weight at λ = 1. The gap shift w = αV/K comes from a fraction α of nonlocal exchange in the orbital energies and enters only f.
-/

open Real

namespace StaticCorrelationInATwistedDouble

/-- For x > 0, the RPA adiabatic-connection integrand, in units of K, equals −1/2 at the coupling strength λ = 3x/4. -/
theorem rpa_integrand_eq_neg_half_at_three_quarters_gap (x : ℝ) (hx : 0 < x) :
    1 / √(1 + 4 * (3 * x / 4) / x) - 1 = (-1) / 2 := by
  field_simp
  ring

/-- For x > 0 and the FCI ionic weight PF = (1 − 1/√(1+x²))/2, the FCI adiabatic-connection integrand at λ = 1, in units of K, equals 2·PF − 1. -/
theorem fci_integrand_at_full_coupling_from_ionic_weight (x PF : ℝ) (hx : 0 < x) (ePF : PF = (1 - 1 / √(1 + x ^ 2)) / 2) :
    (-1) / √(x ^ 2 + 1 ^ 2) = 2 * PF - 1 := by
  subst ePF
  ring

/-- For y > 0, the RPA total energy in units of K, written as 3 − 2y − 1/y in terms of the correlation fraction y, factors as (1−y)(2y−1)/y. -/
theorem rpa_total_energy_factorization (y : ℝ) (hy : 0 < y) :
    3 - 2 * y - 1 / y = (1 - y) * (2 * y - 1) / y := by
  field_simp
  ring

/-- At a common correlation fraction y > 0, the RPA expression for the reduced gap x minus the FCI expression equals (1−y)(1−3y)/(2y). -/
theorem rpa_fci_gap_difference_at_equal_correlation (y : ℝ) (hy : 0 < y) :
    (1 - y) ^ 2 / y - (1 - y ^ 2) / (2 * y) = (1 - y) * (1 - 3 * y) / (2 * y) := by
  ring

/-- For x > 0 and w > 0, the RPA total energy with the gap shifted in the correlation term alone, 1 − x + f(x+w), equals the ordinary RPA total energy at the reduced gap x + w, plus w. -/
theorem rpa_total_energy_with_shifted_gap (x w : ℝ) (hx : 0 < x) (hw : 0 < w) :
    1 - x + (√((x + w) * (x + w + 4)) - (x + w) - 2) / 2 = 1 - (x + w) + (√((x + w) * (x + w + 4)) - (x + w) - 2) / 2 + w := by
  ring

end StaticCorrelationInATwistedDouble
